import Mathlib

/-!
# Digital etching of a nanowire: one cycle forward and backward

A long cylindrical semiconductor wire is etched in cycles. Oxidation grows a uniform shell of radial thickness L, then a strip removes all oxide and no semiconductor. B > 0 is the volume of oxide formed per volume of semiconductor consumed. All oxide stays until the strip and nothing expands axially, so cross-sectional areas obey the same ratio.

The wire radius is r before a cycle and q after it. For the radius loss s = r − q, the area balance gives

Bs² − 2(Br + L)s + L(2r + L) = 0.

When a core survives, the smaller root gives

q = √(r² − (B − 1)L²/B²) − L/B.

Moving L/B to the left, squaring and solving for r² gives

r² = (q + L/B)² + (B − 1)L²/B².

The theorems verify two algebraic steps of this calculation.
-/

open Real

namespace DigitalEtchingOfANanowireOne

/-- A quarter of the discriminant of the quadratic for the radius loss in one cycle, (Br + L)² − BL(2r + L), equals B²r² − (B − 1)L². -/
theorem area_balance_quarter_discriminant (r L B : ℝ) (hr : 0 < r) (hL : 0 < L) (hB : 0 < B) :
    (B * r + L) ^ 2 - B * L * (2 * r + L) = B ^ 2 * r ^ 2 - (B - 1) * L ^ 2 := by
  ring

/-- The expression (q + L/B)² + (B − 1)L²/B² for the squared radius before a cycle that ends at radius q equals q² + 2qL/B + L²/B. -/
theorem backward_step_squared_radius_expansion (L B q : ℝ) (hL : 0 < L) (hB : 0 < B) (hq : 0 < q) :
    (q + L / B) ^ 2 + (B - 1) * L ^ 2 / B ^ 2 = q ^ 2 + 2 * q * L / B + L ^ 2 / B := by
  field_simp
  ring

end DigitalEtchingOfANanowireOne
